import Mathlib

/-!
# Added resistance of a groove in an AlGaN/GaN barrier

An AlGaN barrier of thickness t on GaN has a two-dimensional electron gas at the interface. A wide, flat-floored groove of depth d is cut into the barrier across the current path, leaving the thickness t − d. The electron density vanishes at the barrier thickness tc, and the mobility is constant.

Sheet resistances are in units of that of a very thick barrier. With the GaN band edge at the interface taken at the Fermi level, the density is proportional to 1 − tc/t and the sheet resistance is t/(t − tc). With one filled subband at zero temperature, the sheet resistance is (t + b)/(t − tc), where the length b is πεħ²/(q²m), with barrier permittivity ε, elementary charge q and effective electron mass m. The added sheet resistance is the value under the groove minus the value without it.
-/

open Real

namespace AddedResistanceOfAGrooveIn

/-- The sheet resistance under the groove minus that of the ungrooved barrier is tc·d/((t − tc)(t − d − tc)), in units of the thick-barrier value. -/
theorem added_sheet_resistance_of_groove (t tc d : ℝ) (ht : 0 < t) (htc : 0 < tc) (hd : 0 < d) (hne : t - d - tc ≠ 0)
    (hne1 : t - tc ≠ 0) (hne2 : (t - tc) * (t - d - tc) ≠ 0) :
    (t - d) / (t - d - tc) - t / (t - tc) = tc * d / ((t - tc) * (t - d - tc)) := by
  field_simp
  ring

/-- With one filled subband, the added sheet resistance is (tc + b)·d/((t − tc)(t − d − tc)), in units of the thick-barrier value. -/
theorem added_sheet_resistance_with_filled_subband (t tc d b : ℝ) (ht : 0 < t) (htc : 0 < tc) (hd : 0 < d) (hb : 0 < b)
    (hne : t - d - tc ≠ 0) (hne1 : t - tc ≠ 0) (hne2 : (t - tc) * (t - d - tc) ≠ 0) :
    (t + b - d) / (t - d - tc) - (t + b) / (t - tc) = (tc + b) * d / ((t - tc) * (t - d - tc)) := by
  field_simp
  ring

/-- The derivative of the added sheet resistance tc·d/((t − tc)(t − d − tc)) with respect to the groove depth d is tc/(t − tc)² at d = 0. -/
theorem slope_of_added_sheet_resistance_at_zero_depth (t tc : ℝ) (ht : 0 < t) (htc : 0 < tc) (hne : (t - tc) * (t - 0 - tc) ≠ 0)
    (hne1 : (t - tc) ^ 2 ≠ 0) :
    deriv (fun d ↦ tc * d / ((t - tc) * (t - d - tc))) 0 = tc / (t - tc) ^ 2 := by
  have hder : HasDerivAt (fun d ↦ tc * d / ((t - tc) * (t - d - tc))) _ 0 :=
    ((hasDerivAt_id' _).const_mul tc).fun_div ((((hasDerivAt_id' _).const_sub t).sub_const tc).const_mul (t - tc)) (by positivity)
  rw [hder.deriv]
  grind

/-- The depth dependence d/(t − tc − d) of the added resistance has the logarithmic slope (t − tc)/(t − tc − d) with respect to the groove depth d. -/
theorem logarithmic_slope_of_added_resistance (t tc d : ℝ) (ht : 0 < t) (htc : 0 < tc) (hd : 0 < d) (hne : t - tc - d ≠ 0) :
    d * deriv (fun d ↦ log (d / (t - tc - d))) d = (t - tc) / (t - tc - d) := by
  have hder : HasDerivAt (fun d ↦ log (d / (t - tc - d))) _ d :=
    ((hasDerivAt_id' _).fun_div ((hasDerivAt_id' _).const_sub (t - tc)) hne).log (by positivity)
  rw [hder.deriv]
  field_simp
  ring

end AddedResistanceOfAGrooveIn
